import Mathlib

/-!
# Infrared absorbance loss from etched nanoparticles

The infrared absorbance of small, independent spheres of radius r is taken proportional to their volume. The field is quasi-static: E0 is the incident amplitude, q the distance from the centre, k = 2π/λ, and ep (real) or e1 + i·e2 the relative permittivity (1 outside).

Each etch cycle removes the fraction x of the initial radius; n counts cycles. For two equally numerous sizes, r ± a are the initial radii, z is the etched depth, v = 1 − z/r and w = 3a²/r².

A powder layer of thickness hh and solid fraction ph is exposed on both faces to reactant gas of number density cg and diffusion coefficient Dm. Surfaces instantly consume Gs molecules per unit area (rho per unit layer volume), so a sharp front advances with time t under quasi-steady diffusion.
-/

open Real

namespace InfraredAbsorbanceLossFromEtchedNanoparticles

/-- With the dipole coefficient b = r³·E0·(ep − 1)/(ep + 2) and ep > 0, the radial factor −E0·q + b/q² of the outer potential equals, at q = r, the inner value −3·E0·r/(ep + 2). -/
theorem potential_continuous_at_sphere_surface (r E0 ep : ℝ) (hr : 0 < r) (hE0 : 0 < E0) (hep : 0 < ep) :
    (-E0) * r + r ^ 3 * E0 * (ep - 1) / (ep + 2) / r ^ 2 = (-3) * E0 * r / (ep + 2) := by
  field_simp
  ring

/-- For ep > 0, the derivative with respect to q of the outer potential's radial factor, at q = r, equals −ep times the inner field 3·E0/(ep + 2). -/
theorem normal_displacement_continuous_at_sphere_surface (r E0 ep : ℝ) (hr : 0 < r) (hE0 : 0 < E0) (hep : 0 < ep) :
    deriv (fun q ↦ (-E0) * q + r ^ 3 * E0 * (ep - 1) / (ep + 2) / q ^ 2) r = (-ep) * 3 * E0 / (ep + 2) := by
  have hder : HasDerivAt (fun q ↦ (-E0) * q + r ^ 3 * E0 * (ep - 1) / (ep + 2) / q ^ 2) _ r :=
    ((hasDerivAt_id' _).const_mul (-E0)).fun_add ((hasDerivAt_const _ (r ^ 3 * E0 * (ep - 1) / (ep + 2))).fun_div ((hasDerivAt_id' _).fun_pow 2) (by positivity))
  rw [hder.deriv]
  field_simp
  ring

/-- For ε = e1 + i·e2 with e1, e2 > 0, the Rayleigh scattering cross-section divided by the absorption cross-section equals (2/9)·(k·r)³·|ε − 1|²/e2. -/
theorem scattering_to_absorption_ratio (r k e1 e2 : ℝ) (hr : 0 < r) (hk : 0 < k) (he1 : 0 < e1) (he2 : 0 < e2) :
    8 * π / 3 * k ^ 4 * r ^ 6 * ((e1 - 1) ^ 2 + e2 ^ 2) / ((e1 + 2) ^ 2 + e2 ^ 2) / (9 * k * e2 / ((e1 + 2) ^ 2 + e2 ^ 2) * 4 * π * r ^ 3 / 3) = 2 * (k * r) ^ 3 * ((e1 - 1) ^ 2 + e2 ^ 2) / (9 * e2) := by
  field_simp
  ring

/-- With the relative absorbance after n cycles given by the cube law (1 − n·x)³, the loss in cycle n minus the loss in cycle n + 1 equals 6x²·(1 − n·x). -/
theorem second_difference_of_cube_law (x n : ℝ) (hx : 0 < x) (hn : 0 < n) :
    (1 - (n - 1) * x) ^ 3 - 2 * (1 - n * x) ^ 3 + (1 - (n + 1) * x) ^ 3 = 6 * x ^ 2 * (1 - n * x) := by
  ring

/-- For two spheres of initial radii r + a and r − a, the sum of the cubed radii after each is reduced by z, divided by the initial sum, equals (v³ + w·v)/(1 + w), with v = 1 − z/r and w = 3a²/r². -/
theorem volume_ratio_for_two_radii (r a z : ℝ) (hr : 0 < r) (ha : 0 < a) (hz : 0 < z) (hne : (r + a) ^ 3 + (r - a) ^ 3 ≠ 0) :
    ((r + a - z) ^ 3 + (r - a - z) ^ 3) / ((r + a) ^ 3 + (r - a) ^ 3) = ((1 - z / r) ^ 3 + 3 * a ^ 2 / r ^ 2 * (1 - z / r)) / (1 + 3 * a ^ 2 / r ^ 2) := by
  field_simp
  ring

/-- The absorbance ratio (v³ + w·v)/(1 + w) equals the equal-sphere value v³ plus the term w·v·(1 − v²)/(1 + w). -/
theorem two_radii_ratio_eq_cube_law_plus_correction (v w : ℝ) (hv : 0 < v) (hw : 0 < w) :
    (v ^ 3 + w * v) / (1 + w) = v ^ 3 + w * v * (1 - v ^ 2) / (1 + w) := by
  field_simp
  ring

/-- For t > 0, the front depth ℓ = √(2·Dm·cg·t/rho) satisfies the flux balance rho·dℓ/dt = Dm·cg/ℓ. -/
theorem square_root_front_solves_flux_balance (t Dm cg rho : ℝ) (ht : 0 < t) (hDm : 0 < Dm) (hcg : 0 < cg) (hrho : 0 < rho) :
    rho * deriv (fun t ↦ √(2 * Dm * cg * t / rho)) t = Dm * cg / √(2 * Dm * cg * t / rho) := by
  have hder : HasDerivAt (fun t ↦ √(2 * Dm * cg * t / rho)) _ t :=
    (((hasDerivAt_id' _).const_mul (2 * Dm * cg)).div_const rho).sqrt (by positivity)
  rw [hder.deriv]
  field_simp

/-- With m = 3·ph·hh/(4π·r³) spheres per unit area of the layer, the saturation time π·r²·Gs·m·hh/(2·Dm·cg) equals 3·ph·Gs·hh²/(8·Dm·cg·r). -/
theorem saturation_time_in_terms_of_solid_fraction (r Dm cg Gs hh ph : ℝ) (hr : 0 < r) (hDm : 0 < Dm) (hcg : 0 < cg) (hGs : 0 < Gs)
    (hhh : 0 < hh) (hph : 0 < ph) :
    π * r ^ 2 * Gs * (3 * ph * hh / (4 * π * r ^ 3)) * hh / (2 * Dm * cg) = 3 * ph * Gs * hh ^ 2 / (8 * Dm * cg * r) := by
  field_simp
  ring

end InfraredAbsorbanceLossFromEtchedNanoparticles
